import Mathlib

/-!
# Temperature rise from a point shot of heat on a half-space: mirror symmetry and Gaussian profile

An electron-beam shot releases heat Es instantaneously at the origin, on the insulated surface of a substrate that fills the half-space zs > 0 and starts at a uniform temperature. Heat moves by Fourier conduction, with constant thermal diffusivity k and constant heat capacity per volume Cs (density times specific heat). The point-source temperature rise at time t after the shot and distance Rs from the origin is taken as given:

2·Es / (Cs·(4π·k·t)^(3/2)) · exp(−Rs²/(4·k·t)).

Here Rs² = xs² + ys² + zs², where xs and ys are coordinates along the surface and zs is the depth. G denotes this rise at (xs, ys, zs) and time t. A shot of finite size is described by an initial heat density proportional to exp(−Rs²/(2·sg²)), with Gaussian width sg and the same heat Es.
-/

open Real

namespace TemperatureRiseFromAPointShot

/-- The expression for the point-source temperature rise keeps its value G when the depth zs is replaced by −zs. -/
theorem point_source_rise_even_in_depth (xs ys zs t k Cs Es G : ℝ) (ht : 0 < t) (hk : 0 < k) (hCs : 0 < Cs) (hEs : 0 < Es)
    (eG : G = 2 * Es / (Cs * (√(4 * π * k * t)) ^ 3) * exp ((-(xs ^ 2 + ys ^ 2 + zs ^ 2)) / (4 * k * t))) :
    2 * Es / (Cs * (√(4 * π * k * t)) ^ 3) * exp ((-(xs ^ 2 + ys ^ 2 + (-zs) ^ 2)) / (4 * k * t)) = G := by
  subst eG
  ring

/-- At the time sg²/(2·k), the point-source temperature rise at distance Rs equals the Gaussian profile of width sg, namely 2·Es / (Cs·(2π·sg²)^(3/2)) · exp(−Rs²/(2·sg²)). -/
theorem point_source_rise_eq_gaussian_profile_of_given_width (k Cs Es Rs sg : ℝ) (hk : 0 < k) (hCs : 0 < Cs) (hEs : 0 < Es) (hRs : 0 < Rs)
    (hsg : 0 < sg) :
    2 * Es / (Cs * (√(4 * π * k * (sg ^ 2 / (2 * k)))) ^ 3) * exp ((-Rs ^ 2) / (4 * k * (sg ^ 2 / (2 * k)))) = 2 * Es / (Cs * (√(2 * π * sg ^ 2)) ^ 3) * exp ((-Rs ^ 2) / (2 * sg ^ 2)) := by
  field_simp
  ring

end TemperatureRiseFromAPointShot
